import Mathlib

/-!
# Charge pulse on a restored memory node: response and critical charge

A memory node is modelled as a capacitance C pulled back to its restored level by a constant resistance R. A current pulse (Q/τ)·exp(−t/τ) with total charge Q and decay time τ drives its voltage V away from that level, starting from V = 0 at time t = 0. In the theorems, s = t/(RC) is the scaled time, r = τ/(RC) is the scaled decay time, with r ≠ 1, and v = CV/Q is the scaled voltage. The critical charge Q_c is the Q for which the peak of V equals a tolerated voltage V_m. Its scaled form Q_c/(C·V_m) is taken as exp(r·ln r/(r − 1)), and n is the local power of τ in Q_c, that is d ln Q_c/d ln τ at fixed C, R and V_m.
-/

open Real

namespace ChargePulseOnARestoredMemory

/-- The scaled voltage v = (exp(−s/r) − exp(−s))/(r − 1) satisfies the scaled node equation dv/ds + v = exp(−s/r)/r for s > 0. -/
theorem scaled_voltage_satisfies_node_equation (r s v : ℝ) (hr : 0 < r) (hs : 0 < s) (hne : r - 1 ≠ 0)
    (ev : v = (exp ((-s) / r) - exp (-s)) / (r - 1)) :
    deriv (fun s ↦ (exp ((-s) / r) - exp (-s)) / (r - 1)) s + v = exp ((-s) / r) / r := by
  subst ev
  have hder : HasDerivAt (fun s ↦ (exp ((-s) / r) - exp (-s)) / (r - 1)) _ s :=
    (((hasDerivAt_id' _).fun_neg.div_const r).exp.fun_sub (hasDerivAt_id' _).fun_neg.exp).div_const (r - 1)
  rw [hder.deriv]
  field_simp
  ring

/-- The expression for the scaled voltage is zero at s = 0. -/
theorem scaled_voltage_zero_at_start (r : ℝ) (hr : 0 < r) (hne : r - 1 ≠ 0) :
    (exp ((-0) / r) - exp (-0)) / (r - 1) = 0 := by
  ring

/-- The logarithmic derivative of the scaled critical charge exp(r·ln r/(r − 1)) with respect to ln r is n = r(r − 1 − ln r)/(r − 1)². -/
theorem local_power_of_decay_time_in_critical_charge (r n : ℝ) (hr : 0 < r) (hne : (r - 1) ^ 2 ≠ 0) (hne1 : r - 1 ≠ 0)
    (en : n = r * (r - 1 - log r) / (r - 1) ^ 2) :
    r * deriv (fun r ↦ log (exp (r * log r / (r - 1)))) r = n := by
  subst en
  have hder : HasDerivAt (fun r ↦ log (exp (r * log r / (r - 1)))) _ r :=
    (((hasDerivAt_id' _).fun_mul ((hasDerivAt_id' _).log (by positivity))).fun_div ((hasDerivAt_id' _).sub_const 1) hne1).exp.log (by positivity)
  rw [hder.deriv]
  field_simp
  ring

end ChargePulseOnARestoredMemory
